import Mathlib

/-!
# Logic power cap set by memory dies in the heat path

A logic die's heat crosses M stacked memory dies to a cooler. Heat flow is steady and one-dimensional, resistances are constant, and the logic's other face is insulated. Resistances and powers refer to unit area. Each memory die releases power qm. The thermal resistance is r between adjacent memory dies, rs from the outermost one to ambient, and r0 from the logic to the nearest one; rb, where present, replaces the insulation with a resistance to ambient. The allowed temperature rises above ambient are d for memory and dl for logic.

Taken as given: the hottest memory die, beside the logic, rises by As·(logic power) + Bs, where As = rs + (M−1)·r is its resistance to ambient and Bs = M·qm·(rs + (M−1)·r/2) its rise with the logic off. Logic power is therefore limited to cap = (d−Bs)/As. M is treated as real.
-/

open Real

namespace LogicPowerCapSetByMemory

/-- The cap equals d/As, its value without memory heat, minus the total memory power M·qm weighted by 1/2 + rs/(2·As). -/
theorem cap_eq_unheated_cap_sub_weighted_memory_power (r rs qm d M As Bs cap : ℝ) (hr : 0 < r) (hrs : 0 < rs) (hqm : 0 < qm) (hd : 0 < d)
    (hM : 0 < M) (hne : As ≠ 0) (hne1 : 2 * As ≠ 0) (eAs : As = rs + (M - 1) * r)
    (eBs : Bs = M * qm * (rs + (M - 1) * r / 2)) (ecap : cap = (d - Bs) / As) :
    cap = d / As - (1 / 2 + rs / (2 * As)) * M * qm := by
  subst ecap eBs eAs
  field_simp
  ring

/-- Minus the derivative of the cap with respect to qm, divided by M, equals 1/2 + rs/(2·As). This is the logic power lost per watt shared equally among the memory dies. -/
theorem cap_loss_per_unit_total_memory_power (r rs qm d M As : ℝ) (hr : 0 < r) (hrs : 0 < rs) (hqm : 0 < qm) (hd : 0 < d) (hM : 0 < M)
    (hne : rs + (M - 1) * r ≠ 0) (hne1 : 2 * As ≠ 0) (eAs : As = rs + (M - 1) * r) :
    (-deriv (fun qm ↦ (d - M * qm * (rs + (M - 1) * r / 2)) / (rs + (M - 1) * r)) qm) / M = 1 / 2 + rs / (2 * As) := by
  subst eAs
  have hder : HasDerivAt (fun qm ↦ (d - M * qm * (rs + (M - 1) * r / 2)) / (rs + (M - 1) * r)) _ qm :=
    ((((hasDerivAt_id' _).const_mul M).mul_const (rs + (M - 1) * r / 2)).const_sub d).div_const (rs + (M - 1) * r)
  rw [hder.deriv]
  field_simp
  ring

/-- For a single memory die, the cap is d/rs − qm. -/
theorem cap_for_single_memory_die (r rs qm d : ℝ) (hr : 0 < r) (hrs : 0 < rs) (hqm : 0 < qm) (hd : 0 < d)
    (hne : rs + (1 - 1) * r ≠ 0) :
    (d - 1 * qm * (rs + (1 - 1) * r / 2)) / (rs + (1 - 1) * r) = d / rs - qm := by
  field_simp
  ring

/-- Going from M to M + 1 memory dies increases Bs, the rise of the hottest memory die with the logic off, by qm·(rs + M·r). -/
theorem memory_self_heating_increase_from_one_more_die (r rs qm M Bs : ℝ) (hr : 0 < r) (hrs : 0 < rs) (hqm : 0 < qm) (hM : 0 < M)
    (eBs : Bs = M * qm * (rs + (M - 1) * r / 2)) :
    (M + 1) * qm * (rs + (M + 1 - 1) * r / 2) - Bs = qm * (rs + M * r) := by
  subst eBs
  ring

/-- The cap for M + 1 memory dies equals the cap for M dies multiplied by As/(As + r), minus qm. -/
theorem cap_recurrence_for_one_more_die (r rs qm d M As Bs cap : ℝ) (hr : 0 < r) (hrs : 0 < rs) (hqm : 0 < qm) (hd : 0 < d)
    (hM : 0 < M) (hne : As ≠ 0) (hne1 : rs + (M + 1 - 1) * r ≠ 0) (hne2 : As + r ≠ 0)
    (eAs : As = rs + (M - 1) * r) (eBs : Bs = M * qm * (rs + (M - 1) * r / 2))
    (ecap : cap = (d - Bs) / As) :
    (d - (M + 1) * qm * (rs + (M + 1 - 1) * r / 2)) / (rs + (M + 1 - 1) * r) = cap * As / (As + r) - qm := by
  subst ecap eBs eAs
  grind

/-- The derivative of the cap with respect to rs, the resistance from the outermost memory die to ambient, is −(cap + M·qm)/As. -/
theorem cap_derivative_wrt_sink_resistance (r rs qm d M As Bs cap : ℝ) (hr : 0 < r) (hrs : 0 < rs) (hqm : 0 < qm) (hd : 0 < d)
    (hM : 0 < M) (hne : As ≠ 0) (hne1 : rs + (M - 1) * r ≠ 0) (eAs : As = rs + (M - 1) * r)
    (eBs : Bs = M * qm * (rs + (M - 1) * r / 2)) (ecap : cap = (d - Bs) / As) :
    deriv (fun rs ↦ (d - M * qm * (rs + (M - 1) * r / 2)) / (rs + (M - 1) * r)) rs = (-(cap + M * qm)) / As := by
  subst ecap eBs eAs
  have hder : HasDerivAt (fun rs ↦ (d - M * qm * (rs + (M - 1) * r / 2)) / (rs + (M - 1) * r)) _ rs :=
    ((((hasDerivAt_id' _).add_const ((M - 1) * r / 2)).const_mul (M * qm)).const_sub d).fun_div ((hasDerivAt_id' _).add_const ((M - 1) * r)) hne1
  rw [hder.deriv]
  field_simp
  ring

/-- For M ≠ 1, the cap formula evaluated at rs = 0 equals d/((M − 1)·r) − M·qm/2. -/
theorem cap_at_zero_sink_resistance (r qm d M : ℝ) (hr : 0 < r) (hqm : 0 < qm) (hd : 0 < d) (hM : 0 < M)
    (hne : 0 + (M - 1) * r ≠ 0) (hne1 : (M - 1) * r ≠ 0) :
    (d - M * qm * (0 + (M - 1) * r / 2)) / (0 + (M - 1) * r) = d / ((M - 1) * r) - M * qm / 2 := by
  grind

/-- The cap (dl − Bs)/(As + r0) set by the logic's own temperature limit, minus the cap set by the memory, equals (dl − d − r0·cap)/(As + r0). -/
theorem logic_limited_cap_sub_memory_limited_cap (r rs r0 qm d dl M As Bs cap : ℝ) (hr : 0 < r) (hrs : 0 < rs) (hr0 : 0 < r0)
    (hqm : 0 < qm) (hd : 0 < d) (hdl : 0 < dl) (hM : 0 < M) (hne : As ≠ 0)
    (hne1 : As + r0 ≠ 0) (eAs : As = rs + (M - 1) * r)
    (eBs : Bs = M * qm * (rs + (M - 1) * r / 2)) (ecap : cap = (d - Bs) / As) :
    (dl - Bs) / (As + r0) - cap = (dl - d - r0 * cap) / (As + r0) := by
  subst ecap eBs eAs
  field_simp
  ring

/-- With a resistance rb from the logic to ambient, the logic power that sends the flux cap toward the memory is taken to be cap·(1 + (As + r0)/rb) + Bs/rb. This expression equals cap + (d + r0·cap)/rb. -/
theorem cap_with_conducting_base (r rs r0 rb qm d M As Bs cap : ℝ) (hr : 0 < r) (hrs : 0 < rs) (hr0 : 0 < r0)
    (hrb : 0 < rb) (hqm : 0 < qm) (hd : 0 < d) (hM : 0 < M) (hne : As ≠ 0)
    (eAs : As = rs + (M - 1) * r) (eBs : Bs = M * qm * (rs + (M - 1) * r / 2))
    (ecap : cap = (d - Bs) / As) :
    cap * (1 + (As + r0) / rb) + Bs / rb = cap + (d + r0 * cap) / rb := by
  subst ecap eBs eAs
  field_simp
  ring

end LogicPowerCapSetByMemory
